import Mathlib

/-!
# Exchange field in a row of magnetic cells and the Runge–Kutta amplification factor

A magnet consists of a single row of cubic cells with edge ac, uniform saturation magnetisation Mc and uniform exchange stiffness Ac. Each cell carries a unit vector along its magnetisation, and exchange acts between nearest neighbours only. For three consecutive cells, m1, m2 and m3 are the values of the same Cartesian component of this vector, with m2 in the middle cell. The terms of the exchange energy that contain m2 are Ac·ac·((m1 − m2)² + (m2 − m3)²).

Separately, the classical fourth-order Runge–Kutta method with time step Δt is applied to the linear equation dc/dt = μc with real μ > 0. Here z = μΔt, and k1, k2, k3 and k4 are the four stage slopes, each multiplied by Δt and divided by the amplitude c at the start of the step. Rz is the polynomial 1 + z + z²/2 + z³/6 + z⁴/24.
-/

open Real

namespace ExchangeFieldInARowOf

/-- Minus the derivative of the exchange energy with respect to m2, divided by the magnetic moment Mc·ac³ of a cell, equals 2Ac/(Mc·ac²) · (m1 + m3 − 2m2). This is the component of the exchange field on the middle cell of the three in the row. -/
theorem exchange_field_of_middle_cell_in_row (m1 m2 m3 Ac ac Mc : ℝ) (hAc : 0 < Ac) (hac : 0 < ac) (hMc : 0 < Mc) :
    (-deriv (fun m2 ↦ Ac * ac * ((m1 - m2) ^ 2 + (m2 - m3) ^ 2)) m2) / (Mc * ac ^ 3) = 2 * Ac / (Mc * ac ^ 2) * (m1 + m3 - 2 * m2) := by
  have hder : HasDerivAt (fun m2 ↦ Ac * ac * ((m1 - m2) ^ 2 + (m2 - m3) ^ 2)) _ m2 :=
    ((((hasDerivAt_id' _).const_sub m1).fun_pow 2).fun_add (((hasDerivAt_id' _).sub_const m3).fun_pow 2)).const_mul (Ac * ac)
  rw [hder.deriv]
  field_simp
  ring

/-- For dc/dt = μc with real μ > 0, one classical fourth-order Runge–Kutta step multiplies the amplitude by 1 + z + z²/2 + z³/6 + z⁴/24, where z = μΔt. -/
theorem runge_kutta_four_amplification_factor (z Rz k1 k2 k3 k4 : ℝ) (hz : 0 < z)
    (eRz : Rz = 1 + z + z ^ 2 / 2 + z ^ 3 / 6 + z ^ 4 / 24) (ek1 : k1 = z)
    (ek2 : k2 = z * (1 + k1 / 2)) (ek3 : k3 = z * (1 + k2 / 2)) (ek4 : k4 = z * (1 + k3)) :
    1 + (k1 + 2 * k2 + 2 * k3 + k4) / 6 = Rz := by
  subst ek4 ek3 ek2 ek1 eRz
  ring

end ExchangeFieldInARowOf
